import Mathlib

/-!
# Shrinkage stress in a polymer film curing on an elastic plate

A thin polymer film cures uniformly and isothermally on a free elastic plate, shrinking linearly in proportion to conversion. Strains are small, tension is positive, new stiffness forms stress-free, and nothing relaxes.

For the plate strain, ff is the film's force per unit width (stress times thickness), hs the plate's thickness and Ms the plate's biaxial modulus. Force and moment balance give mid-plane strain −ff/(Ms·hs) and curvature 6·ff/(Ms·hs²).

For the film's stress increment dσ, Ms is instead the film's instantaneous biaxial modulus, ep the increment of free linear shrinkage, and p = 4·(film thickness)/(plate biaxial modulus·plate thickness). The film shares the strain of the plate's coated face, so dσ = Ms·(ep − p·dσ).

Finally, a is the conversion, g the conversion at the gel point, and (a − g)/(1 − g) the reduced conversion, which measures progress beyond gelation.
-/

open Real

namespace ShrinkageStressInAPolymerFilm

/-- The plate's mid-plane strain minus its curvature times half its thickness, which is the strain at the coated face, equals −4·ff/(Ms·hs). -/
theorem plate_strain_at_coated_face (ff Ms hs : ℝ) (hff : 0 < ff) (hMs : 0 < Ms) (hhs : 0 < hs) :
    (-ff) / (Ms * hs) - 6 * ff * (hs / 2) / (Ms * hs ^ 2) = (-4) * ff / (Ms * hs) := by
  field_simp
  ring

/-- The stress increment dσ = Ms·ep/(1 + p·Ms) satisfies the equation dσ = Ms·(ep − p·dσ) for a film of biaxial modulus Ms on a compliant plate. -/
theorem stress_increment_solves_compliant_plate_equation (p Ms ep : ℝ) (hp : 0 < p) (hMs : 0 < Ms) (hep : 0 < ep) :
    Ms * (ep - p * Ms * ep / (1 + p * Ms)) = Ms * ep / (1 + p * Ms) := by
  field_simp
  ring

/-- At fixed conversion a, the derivative of the reduced conversion (a − g)/(1 − g) with respect to the gel point g is −(1 − a)/(1 − g)², for positive a and g with g ≠ 1. -/
theorem deriv_reduced_conversion_wrt_gel_point (a g : ℝ) (ha : 0 < a) (hg : 0 < g) (hne : 1 - g ≠ 0) (hne1 : (1 - g) ^ 2 ≠ 0) :
    deriv (fun g ↦ (a - g) / (1 - g)) g = (-(1 - a)) / (1 - g) ^ 2 := by
  have hder : HasDerivAt (fun g ↦ (a - g) / (1 - g)) _ g :=
    ((hasDerivAt_id' _).const_sub a).fun_div ((hasDerivAt_id' _).const_sub 1) hne
  rw [hder.deriv]
  ring

end ShrinkageStressInAPolymerFilm
